import Mathlib

/-!
# Pulay term and polarizability of a one-electron atom in a pinned s and p Gaussian basis

One electron is bound to a clamped nucleus of charge Z in a weak field ℰ along z (atomic units). The basis is the Gaussian exp(−a·r²) and its partner z·exp(−a·r²), both pinned to the nucleus. The s cloud, displaced by a small d, pulls the nucleus with force Z·kap·d, where kap = (8a/3)√(2a/π). With wz = (2Z/3)√(2a/π), the zero-field gap between the s and p levels is a + wz.

These physical results are taken as premises. To first order in ℰ, the cloud is displaced by d = −ℰ/[2a(a + wz)]. The Pulay term, the electrostatic force on the nucleus minus the negative energy gradient, is ℰ + Z·kap·d. The exponent aopt = 8Z²/(9π) minimizes the zero-field energy of the s Gaussian. There the pinned basis has polarizability 1/(4·aopt²), and a single floating Gaussian, whose centre is optimized, has 81π²/(256Z⁴).
-/

open Real

namespace PulayTermAndPolarizabilityOfA

/-- For positive a and Z, the expression 1 − Z·kap/[2a(a + wz)] for the first-order Pulay term per unit field equals (a − wz)/(a + wz). -/
theorem pulay_term_per_unit_field_closed_form (a Z kap wz : ℝ) (ha : 0 < a) (hZ : 0 < Z) (ekap : kap = 8 * a / 3 * √(2 * a / π))
    (ewz : wz = 2 * Z / 3 * √(2 * a / π)) :
    1 - Z * kap / (2 * a * (a + wz)) = (a - wz) / (a + wz) := by
  subst ewz ekap
  field_simp
  ring

/-- For positive Z and aopt = 8Z²/(9π), the expression 1/(4·aopt²) for the polarizability in the pinned s and p basis equals 81π²/(256Z⁴), the value for a single floating Gaussian. -/
theorem pinned_polarizability_eq_floating_at_optimal_exponent (Z aopt : ℝ) (hZ : 0 < Z) (eaopt : aopt = 8 * Z ^ 2 / (9 * π)) :
    1 / (4 * aopt ^ 2) = 81 * π ^ 2 / (256 * Z ^ 4) := by
  subst eaopt
  field_simp
  ring

end PulayTermAndPolarizabilityOfA
